import Mathlib

/-!
# Two algebraic steps in Zwanzig's cumulant expansion of the free energy

A perturbation W changes a classical system's free energy by κ₁ − βκ₂/2 + …, where β = 1/(kT) and κ₁, κ₂ are the mean and variance of W in the reference system.

The first theorem concerns a lattice gas with fixed particle number, coverage th, zs neighbours per site, B bonds, energy ε per doubly occupied bond and equally probable reference arrangements. Here κ₂ = ε²B[f₂ + 2(zs − 1)f₃ + (B − 2zs + 1)f₄ − Bf₂²], with fₙ the probability that n given sites are occupied. On a large lattice the bracket tends to th²(1 − th)²; prematurely replacing fₙ by thⁿ gives th² + 2(zs − 1)th³ − (2zs − 1)th⁴ instead.

In the second, W is Gaussian with value x, mean u1 = κ₁ and variance vv = κ₂, and s is the variable of the generating function G(s) = ⟨exp(−sW)⟩₀, a reference average.
-/

open Real

namespace TwoAlgebraicStepsInZwanzigS

/-- For positive zs and positive coverage th ≠ 1, the variance bracket with fₙ replaced by thⁿ, divided by the large-lattice expression th²(1 − th)², equals 1 + 2·zs·th/(1 − th). -/
theorem ratio_of_premature_to_large_lattice_variance_bracket (zs th : ℝ) (hzs : 0 < zs) (hth : 0 < th) (hne : th ^ 2 * (1 - th) ^ 2 ≠ 0)
    (hne1 : 1 - th ≠ 0) :
    (th ^ 2 + 2 * (zs - 1) * th ^ 3 - (2 * zs - 1) * th ^ 4) / (th ^ 2 * (1 - th) ^ 2) = 1 + 2 * zs * th / (1 - th) := by
  field_simp
  ring

/-- For positive variance vv, the exponent −s·x − (x − u1)²/(2·vv) in the integral for G(s) equals the x-independent part −s·u1 + s²·vv/2 plus the exponent of a Gaussian with the same variance and mean u1 − s·vv. -/
theorem complete_square_in_gaussian_generating_function_exponent (s x u1 vv : ℝ) (hvv : 0 < vv) :
    (-s) * x - (x - u1) ^ 2 / (2 * vv) = (-s) * u1 + s ^ 2 * vv / 2 - (x - u1 + s * vv) ^ 2 / (2 * vv) := by
  field_simp
  ring

end TwoAlgebraicStepsInZwanzigS
